import Mathlib

/-!
# Triplet instability of restricted Hartree–Fock in H₂ and the Hubbard dimer

H₂ is described by real orthonormal orbitals g (even) and u (odd). Restricted Hartree–Fock (RHF) puts both electrons in g; unrestricted Hartree–Fock (UHF) gives opposite spins the orbitals g·cosθ ± u·sinθ. With x = sin²θ, the energy is E_RHF + 2·lT·x + Ds·x², minimal at x = −lT/Ds when −Ds ≤ lT < 0.

hg, hu are the one-electron integrals of g, u; Jg, Ju, Jx are the Coulomb integrals (g²|g²), (u²|u²), (g²|u²); Kx is the exchange integral (gu|gu). The theorems assume these six positive. gaps is the orbital gap ε_u−ε_g, with ε_g = hg+Jg and ε_u = hu+2Jx−Kx. The triplet stability coefficient is lT = gaps−Jx−Kx. Dlt = hu−hg−Jg+Jx is the determinant's energy change when one electron moves from g to u, keeping its spin. Gs = Jg+Ju−2Jx and Ds = Gs+4Kx. In the Hubbard dimer, −tt is the hopping matrix element and Uh the on-site repulsion.
-/

open Real

namespace TripletInstabilityOfRestrictedHartreeFock

/-- The energy Dlt of moving one electron from g to u equals the orbital gap minus the Coulomb integral Jx plus the exchange integral Kx. -/
theorem promotion_energy_eq_gap_sub_coulomb_add_exchange (hg hu Jg Jx Kx Dlt gaps : ℝ) (hhg : 0 < hg) (hhu : 0 < hu) (hJg : 0 < Jg) (hJx : 0 < Jx)
    (hKx : 0 < Kx) (eDlt : Dlt = hu - hg - Jg + Jx)
    (egaps : gaps = hu + 2 * Jx - Kx - (hg + Jg)) :
    Dlt = gaps - Jx + Kx := by
  subst egaps eDlt
  ring

/-- The triplet stability coefficient lT = gaps − Jx − Kx equals Dlt minus twice the exchange integral. -/
theorem triplet_coefficient_eq_promotion_energy_sub_twice_exchange (hg hu Jg Jx Kx Dlt gaps lT : ℝ) (hhg : 0 < hg) (hhu : 0 < hu) (hJg : 0 < Jg)
    (hJx : 0 < Jx) (hKx : 0 < Kx) (eDlt : Dlt = hu - hg - Jg + Jx)
    (egaps : gaps = hu + 2 * Jx - Kx - (hg + Jg)) (elT : lT = gaps - Jx - Kx) :
    lT = Dlt - 2 * Kx := by
  subst elT egaps eDlt
  ring

/-- For nonzero Ds, the expression 1 + lT/Ds for cos²θ of the UHF mixing angle equals (hu − hg + Ju − Jx + 2Kx)/(Jg + Ju − 2Jx + 4Kx). -/
theorem uhf_mixing_cos_sq_in_molecular_integrals (hg hu Jg Ju Jx Kx Gs Ds gaps lT : ℝ) (hhg : 0 < hg) (hhu : 0 < hu) (hJg : 0 < Jg)
    (hJu : 0 < Ju) (hJx : 0 < Jx) (hKx : 0 < Kx) (hne : Ds ≠ 0)
    (hne1 : Jg + Ju - 2 * Jx + 4 * Kx ≠ 0) (eGs : Gs = Jg + Ju - 2 * Jx)
    (eDs : Ds = Gs + 4 * Kx) (egaps : gaps = hu + 2 * Jx - Kx - (hg + Jg))
    (elT : lT = gaps - Jx - Kx) :
    1 + lT / Ds = (hu - hg + Ju - Jx + 2 * Kx) / (Jg + Ju - 2 * Jx + 4 * Kx) := by
  subst elT egaps eDs eGs
  grind

/-- With the Hubbard dimer values E_RHF = −2·tt + Uh/2, lT = 2·tt − Uh and Ds = 2·Uh, for positive tt and Uh, the expression E_RHF − lT²/Ds (the UHF energy when Uh > 2·tt) equals −2·tt²/Uh. -/
theorem hubbard_dimer_uhf_energy_expression (tt Uh : ℝ) (htt : 0 < tt) (hUh : 0 < Uh) :
    (-2) * tt + Uh / 2 - (2 * tt - Uh) ^ 2 / (2 * Uh) = (-2) * tt ^ 2 / Uh := by
  field_simp
  ring

end TripletInstabilityOfRestrictedHartreeFock
